# For independent steps, the secant equations $BS=Y$ have a symmetric solution exactly when $S^{\mathsf T}Y$ is symmetric

An optimiser that remembers two steps can ask for a symmetric Hessian model that does not exist. Suppose the steps $(1,0)$ and $(0,1)$ produced the gradient changes $(1,1)$ and $(0,1)$. A matrix that reproduces both changes must have them as its columns, so it is
$$\begin{pmatrix}1&0\\1&1\end{pmatrix},$$
which is not symmetric. Any update that returns a symmetric matrix here violates at least one of the two secant equations.

Such data can arise when the energy is not quadratic. Each gradient change is then an averaged Hessian applied to its step. Every average is symmetric, but the averages can differ from step to step, and a single symmetric matrix that replaces them all need not exist.

## The condition and the closest solution

Collect $m$ steps $s_j\in\mathbb R^n$ as the columns of $S$ and the corresponding gradient changes $y_j$ as the columns of $Y$. Assume that $S^{\mathsf T}S$ is invertible, which means that the steps are linearly independent. The claim is that a symmetric $B$ with $BS=Y$ exists if and only if $S^{\mathsf T}Y$ is symmetric, that is, $s_i\cdot y_j=s_j\cdot y_i$ for all $i,j$.

**Necessity.** If $B^{\mathsf T}=B$ and $BS=Y$, then $S^{\mathsf T}Y=S^{\mathsf T}BS$, and
$$(S^{\mathsf T}BS)^{\mathsf T}=S^{\mathsf T}B^{\mathsf T}S=S^{\mathsf T}BS .$$
This direction does not use independence.

**Sufficiency.** Let $B_0$ be any symmetric starting matrix, and define the secant residual $R=Y-B_0S$ and the left inverse $P=(S^{\mathsf T}S)^{-1}S^{\mathsf T}$, so that $PS=1$. If $S^{\mathsf T}Y$ is symmetric, then $Y^{\mathsf T}S=S^{\mathsf T}Y$, and therefore
$$R^{\mathsf T}S=Y^{\mathsf T}S-S^{\mathsf T}B_0S=S^{\mathsf T}Y-S^{\mathsf T}B_0S=S^{\mathsf T}R .$$
Now set
$$B_+=B_0+RP+P^{\mathsf T}R^{\mathsf T}-P^{\mathsf T}S^{\mathsf T}RP .$$
The two middle terms are transposes of each other. The last term is symmetric because $(S^{\mathsf T}R)^{\mathsf T}=R^{\mathsf T}S=S^{\mathsf T}R$. Hence $B_+$ is symmetric, and
$$B_+S=B_0S+R+P^{\mathsf T}R^{\mathsf T}S-P^{\mathsf T}S^{\mathsf T}R=B_0S+R=Y .$$
The choice $B_0=0$ already settles existence.

**Least change.** Let $C$ be any symmetric solution, and write $U=B_+-B_0$ and $E=C-B_+$. Both are symmetric, and $ES=Y-Y=0$. Transposing gives $S^{\mathsf T}E=0$, so $PE=0$ and $EP^{\mathsf T}=0$. In
$$\operatorname{tr}(UE)=\operatorname{tr}(RPE)+\operatorname{tr}(P^{\mathsf T}R^{\mathsf T}E)-\operatorname{tr}(P^{\mathsf T}S^{\mathsf T}RPE)$$
the first and last terms vanish because $PE=0$. The middle one equals $\operatorname{tr}(EP^{\mathsf T}R^{\mathsf T})=0$. With the squared Frobenius norm $\|A\|^2=\sum_{ij}A_{ij}^2=\operatorname{tr}(A^{\mathsf T}A)$,
$$\|C-B_0\|^2=\|U\|^2+2\operatorname{tr}(UE)+\|E\|^2=\|B_+-B_0\|^2+\|C-B_+\|^2 .$$
If $C\ne B_+$, the last term is positive, so $B_+$ is the unique closest symmetric solution to $B_0$.

In geometry optimisation with electronic-structure gradients, the condition tells whether a symmetric Hessian model can match finitely many independent steps exactly; it does not address positive definiteness or convergence.

## Matrices, residuals and the update in Lean

The finite type `n` labels coordinates and `m` labels steps. All matrices are real.

```lean
import Mathlib

open Matrix

namespace MultisecantSymmetry

noncomputable section

variable {n m : Type*} [Fintype n]
```

The necessity theorem takes a symmetric `B` that satisfies `B * S = Y`. Its proof substitutes `B * S` for `Y` and transposes the product, as above. There is no rank hypothesis.

```lean
/-- If a symmetric matrix `B` satisfies the secant equations `B S = Y`, then `Sᵀ Y` is
symmetric. -/
theorem symm_of_secant {S Y : Matrix n m ℝ} {B : Matrix n n ℝ}
    (hB : B.IsSymm) (hBS : B * S = Y) : (Sᵀ * Y).IsSymm := by
  subst hBS
  unfold Matrix.IsSymm
  rw [Matrix.transpose_mul, Matrix.transpose_mul, Matrix.transpose_transpose, hB.eq,
    Matrix.mul_assoc]
```

The residual identity $R^{\mathsf T}S=S^{\mathsf T}R$ follows. The symmetry of `Sᵀ * Y` enters as `hY`; it is a condition on the data and is not derived from an energy function.

```lean
/-- For symmetric `B₀` and symmetric `Sᵀ Y`, the secant residual `R = Y - B₀ S` satisfies
`Rᵀ S = Sᵀ R`. -/
theorem residual_symm {S Y : Matrix n m ℝ} {B₀ : Matrix n n ℝ}
    (hB₀ : B₀.IsSymm) (hY : (Sᵀ * Y).IsSymm) :
    (Y - B₀ * S)ᵀ * S = Sᵀ * (Y - B₀ * S) := by
  have h := hY.eq
  rw [Matrix.transpose_mul, Matrix.transpose_transpose] at h
  rw [Matrix.transpose_sub, Matrix.transpose_mul, hB₀.eq, Matrix.sub_mul, Matrix.mul_sub, h,
    Matrix.mul_assoc]
```

Distance is measured by the sum of squared entries, without a square root. This leaves the ordering of distances unchanged.

```lean
/-- The squared Frobenius norm of a real square matrix, the sum of its squared entries. -/
def frobSq (A : Matrix n n ℝ) : ℝ := ∑ i, ∑ j, A i j ^ 2
```

The set of steps is finite from here on. The matrix $P$ is called `leftInv S`.

```lean
variable [Fintype m] [DecidableEq m]

/-- The least-squares left inverse `(Sᵀ S)⁻¹ Sᵀ` of the step matrix, meant for invertible
`Sᵀ S`. -/
def leftInv (S : Matrix n m ℝ) : Matrix m n ℝ := (Sᵀ * S)⁻¹ * Sᵀ
```

The update $B_+$ is written out term by term, with `Y - B₀ * S` in place of $R$.

```lean
/-- The symmetric multisecant update of `B₀`, built from the secant residual `Y - B₀ S`;
it is meant for invertible `Sᵀ S`. -/
def secantUpdate (B₀ : Matrix n n ℝ) (S Y : Matrix n m ℝ) : Matrix n n ℝ :=
  B₀ + (Y - B₀ * S) * leftInv S + (leftInv S)ᵀ * (Y - B₀ * S)ᵀ
    - (leftInv S)ᵀ * (Sᵀ * (Y - B₀ * S)) * leftInv S
```

Linear independence of the steps appears as `IsUnit (Sᵀ * S).det`, which over the reals says that the determinant of the overlap matrix of the steps is nonzero. Under this hypothesis $PS=1$.

```lean
/-- If `Sᵀ S` is invertible, `leftInv S` is a left inverse of `S`. -/
theorem leftInv_mul {S : Matrix n m ℝ} (h : IsUnit (Sᵀ * S).det) :
    leftInv S * S = 1 := by
  rw [leftInv, Matrix.mul_assoc, Matrix.nonsing_inv_mul _ h]
```

## Symmetry and the secant equations together

Symmetry of the update needs only symmetric `B₀` and symmetric `Sᵀ * Y`. It holds even for dependent steps, where Lean's inverse is zero by convention and the update returns `B₀`. In the proof, `hT` is the symmetry of $S^{\mathsf T}R$ and `e` that of the last term; `abel` then reorders the two exchanged middle terms.

```lean
/-- The update of a symmetric `B₀` is symmetric when `Sᵀ Y` is symmetric. -/
theorem secantUpdate_isSymm {S Y : Matrix n m ℝ} {B₀ : Matrix n n ℝ}
    (hB₀ : B₀.IsSymm) (hY : (Sᵀ * Y).IsSymm) : (secantUpdate B₀ S Y).IsSymm := by
  have hR := residual_symm hB₀ hY
  unfold Matrix.IsSymm secantUpdate
  generalize Y - B₀ * S = R at hR ⊢
  have hT : (Sᵀ * R)ᵀ = Sᵀ * R := by
    rw [Matrix.transpose_mul, Matrix.transpose_transpose, hR]
  -- the last term is symmetric by itself, the two middle terms are exchanged
  have e : ((leftInv S)ᵀ * (Sᵀ * R) * leftInv S)ᵀ
      = (leftInv S)ᵀ * (Sᵀ * R) * leftInv S := by
    rw [Matrix.transpose_mul, Matrix.transpose_mul, hT, Matrix.transpose_transpose]
    exact (Matrix.mul_assoc _ _ _).symm
  rw [Matrix.transpose_sub, Matrix.transpose_add, Matrix.transpose_add, hB₀.eq, e,
    Matrix.transpose_mul R (leftInv S), Matrix.transpose_mul (leftInv S)ᵀ Rᵀ,
    Matrix.transpose_transpose, Matrix.transpose_transpose]
  abel
```

Invertibility matters for the secant equations. The equalities `e1`, `e2` and `e3` evaluate the three correction terms multiplied by $S$. The second and third results cancel, and what remains is $B_0S+R=Y$.

```lean
/-- For invertible `Sᵀ S`, symmetric `B₀` and symmetric `Sᵀ Y`, the update satisfies all
secant equations at once. -/
theorem secantUpdate_mul {S Y : Matrix n m ℝ} {B₀ : Matrix n n ℝ}
    (h : IsUnit (Sᵀ * S).det) (hB₀ : B₀.IsSymm) (hY : (Sᵀ * Y).IsSymm) :
    secantUpdate B₀ S Y * S = Y := by
  have hP := leftInv_mul h
  have hR := residual_symm hB₀ hY
  unfold secantUpdate
  obtain ⟨R, hRd⟩ : ∃ R, R = Y - B₀ * S := ⟨_, rfl⟩
  rw [← hRd] at hR ⊢
  have e1 : R * leftInv S * S = R := by rw [Matrix.mul_assoc, hP, Matrix.mul_one]
  have e2 : (leftInv S)ᵀ * Rᵀ * S = (leftInv S)ᵀ * (Sᵀ * R) := by
    rw [Matrix.mul_assoc, hR]
  have e3 : (leftInv S)ᵀ * (Sᵀ * R) * leftInv S * S = (leftInv S)ᵀ * (Sᵀ * R) := by
    rw [Matrix.mul_assoc _ (leftInv S) S, hP, Matrix.mul_one]
  rw [Matrix.sub_mul, Matrix.add_mul, Matrix.add_mul, e1, e2, e3, hRd]
  abel
```

The equivalence combines these results. The forward direction is the necessity theorem; the reverse direction updates the zero matrix.

```lean
/-- For invertible `Sᵀ S`, a symmetric matrix `B` with `B S = Y` exists if and only if
`Sᵀ Y` is symmetric. -/
theorem exists_symm_secant_iff {S Y : Matrix n m ℝ} (h : IsUnit (Sᵀ * S).det) :
    (∃ B : Matrix n n ℝ, B.IsSymm ∧ B * S = Y) ↔ (Sᵀ * Y).IsSymm := by
  constructor
  · rintro ⟨B, hB, hBS⟩
    exact symm_of_secant hB hBS
  · intro hY
    -- update the zero matrix
    have h0 : (0 : Matrix n n ℝ).IsSymm := Matrix.transpose_zero
    exact ⟨secantUpdate 0 S Y, secantUpdate_isSymm h0 hY, secantUpdate_mul h h0 hY⟩
```

## The update as the nearest symmetric solution

The Pythagorean identity holds for every symmetric `C` that solves the secant equations. Symmetry of `Sᵀ * Y` is not a separate hypothesis, since the existence of `C` implies it. The proof names the correction `U` and the difference `E` as in the derivation. From `hES` it obtains `hPE` and `hEP`, which give the orthogonality `hUE`. The statement `key` turns the sum of squares into a trace, and the final rewriting expands $\operatorname{tr}((U+E)(U+E))$.

```lean
/-- Let `Sᵀ S` be invertible and `B₀` symmetric. For every symmetric `C` with `C S = Y`, the
squared distance from `B₀` to `C` is that from `B₀` to the update plus that from the update
to `C`. -/
theorem frobSq_pythagoras {S Y : Matrix n m ℝ} {B₀ C : Matrix n n ℝ}
    (h : IsUnit (Sᵀ * S).det) (hB₀ : B₀.IsSymm) (hC : C.IsSymm) (hCS : C * S = Y) :
    frobSq (C - B₀) =
      frobSq (secantUpdate B₀ S Y - B₀) + frobSq (C - secantUpdate B₀ S Y) := by
  have hY := symm_of_secant hC hCS
  have hBs := secantUpdate_isSymm hB₀ hY
  have hBS := secantUpdate_mul h hB₀ hY
  obtain ⟨U, hUd⟩ : ∃ U, U = secantUpdate B₀ S Y - B₀ := ⟨_, rfl⟩
  obtain ⟨E, hE⟩ : ∃ E, E = C - secantUpdate B₀ S Y := ⟨_, rfl⟩
  have hUs : Uᵀ = U := by rw [hUd, Matrix.transpose_sub, hBs.eq, hB₀.eq]
  have hEs : Eᵀ = E := by rw [hE, Matrix.transpose_sub, hC.eq, hBs.eq]
  -- the difference of two solutions annihilates the steps
  have hES : E * S = 0 := by rw [hE, Matrix.sub_mul, hCS, hBS, sub_self]
  have hSE : Sᵀ * E = 0 := by
    have t := congrArg Matrix.transpose hES
    rwa [Matrix.transpose_mul, hEs, Matrix.transpose_zero] at t
  have hPE : leftInv S * E = 0 := by
    rw [leftInv, Matrix.mul_assoc, hSE, Matrix.mul_zero]
  have hEP : E * (leftInv S)ᵀ = 0 := by
    have t := congrArg Matrix.transpose hPE
    rwa [Matrix.transpose_mul, hEs, Matrix.transpose_zero] at t
  have hU : U = (Y - B₀ * S) * leftInv S + (leftInv S)ᵀ * (Y - B₀ * S)ᵀ
      - (leftInv S)ᵀ * (Sᵀ * (Y - B₀ * S)) * leftInv S := by
    rw [hUd]
    unfold secantUpdate
    abel
  -- hence it is orthogonal to the correction
  have hUE : (U * E).trace = 0 := by
    rw [hU, Matrix.sub_mul, Matrix.add_mul, Matrix.mul_assoc (Y - B₀ * S), hPE,
      Matrix.mul_assoc _ (leftInv S) E, hPE, Matrix.mul_zero, Matrix.mul_zero, zero_add,
      sub_zero, Matrix.trace_mul_comm, ← Matrix.mul_assoc, hEP, Matrix.zero_mul,
      Matrix.trace_zero]
  have key : ∀ A : Matrix n n ℝ, frobSq A = (Aᵀ * A).trace := by
    intro A
    unfold frobSq
    rw [Finset.sum_comm]
    simp [Matrix.trace, Matrix.mul_apply, sq]
  have hsum : C - B₀ = U + E := by
    rw [hUd, hE]
    abel
  rw [hsum, ← hUd, ← hE, key, key, key, Matrix.transpose_add, hEs, hUs, Matrix.add_mul,
    Matrix.mul_add, Matrix.mul_add, Matrix.trace_add, Matrix.trace_add, Matrix.trace_add,
    Matrix.trace_mul_comm E U, hUE]
  ring
```

For strict minimality, a solution different from the update must differ in some entry `i j`. The square of that difference makes the second distance in the identity positive, and `linarith` concludes.

```lean
/-- Least change: for invertible `Sᵀ S` and symmetric `B₀`, every other symmetric solution
of the secant equations is strictly farther from `B₀` in Frobenius norm than the update. -/
theorem secantUpdate_least_change {S Y : Matrix n m ℝ} {B₀ C : Matrix n n ℝ}
    (h : IsUnit (Sᵀ * S).det) (hB₀ : B₀.IsSymm) (hC : C.IsSymm) (hCS : C * S = Y)
    (hne : C ≠ secantUpdate B₀ S Y) :
    frobSq (secantUpdate B₀ S Y - B₀) < frobSq (C - B₀) := by
  obtain ⟨i, j, hij⟩ : ∃ i j, C i j ≠ secantUpdate B₀ S Y i j := by
    by_contra hc
    push Not at hc
    exact hne (Matrix.ext hc)
  have hd : (C - secantUpdate B₀ S Y) i j ≠ 0 := sub_ne_zero.mpr hij
  -- one differing entry makes the extra distance positive
  have hpos : 0 < frobSq (C - secantUpdate B₀ S Y) :=
    Finset.sum_pos' (fun _ _ => Finset.sum_nonneg fun _ _ => sq_nonneg _)
      ⟨i, Finset.mem_univ i, Finset.sum_pos' (fun _ _ => sq_nonneg _)
        ⟨j, Finset.mem_univ j, lt_of_le_of_ne (sq_nonneg _) (pow_ne_zero 2 hd).symm⟩⟩
  linarith [frobSq_pythagoras h hB₀ hC hCS]
```

The norm weights all matrix entries equally, so when there are several symmetric solutions, which of them is closest can depend on the relative scaling of the coordinates.

## One step, and dependent steps

A single nonzero step is never obstructed. The proof regards the vectors `s` and `y` as matrices with one column, labelled by `Unit`. The determinant is then $s\cdot s\neq0$, and the product $S^{\mathsf T}Y$ is a one-by-one matrix, hence symmetric. The equivalence supplies `B`, and reading off the only column gives `B *ᵥ s = y`.

```lean
/-- A single secant equation `B s = y` with a nonzero step `s` always has a symmetric
solution. -/
theorem single_secant (s y : n → ℝ) (hs : s ≠ 0) :
    ∃ B : Matrix n n ℝ, B.IsSymm ∧ B *ᵥ s = y := by
  let S : Matrix n Unit ℝ := Matrix.of fun i _ => s i
  let Y : Matrix n Unit ℝ := Matrix.of fun i _ => y i
  have hdet : IsUnit (Sᵀ * S).det := by
    rw [Matrix.det_unique, isUnit_iff_ne_zero]
    intro h0
    exact hs (dotProduct_self_eq_zero.mp h0)
  -- a one by one matrix is symmetric
  have hY : (Sᵀ * Y).IsSymm := Matrix.ext fun _ _ => rfl
  obtain ⟨B, hB, hBS⟩ := (exists_symm_secant_iff hdet).mpr hY
  exact ⟨B, hB, funext fun i => congrFun (congrFun hBS i) ()⟩
```

The last theorem shows why independence is assumed. Both steps equal $(1,0)$, but the changes are $(1,0)$ and $(1,1)$. Here
$$S^{\mathsf T}Y=\begin{pmatrix}1&1\\1&1\end{pmatrix}$$
is symmetric, while the same step would have to produce two different changes. The proof compares the two entries in the second row, index `1` in Lean: the entry `B 1 0` would have to be both 0 and 1. It never uses the symmetry of `B`, so the failure is one of consistency.

```lean
/-- For the linearly dependent steps `S = !![1, 1; 0, 0]` and `Y = !![1, 1; 0, 1]`, the matrix
`Sᵀ Y` is symmetric, yet no symmetric `B` satisfies `B S = Y`. -/
theorem dependent_steps_counterexample :
    ((!![1, 1; 0, 0] : Matrix (Fin 2) (Fin 2) ℝ)ᵀ * !![1, 1; 0, 1]).IsSymm ∧
      ¬ ∃ B : Matrix (Fin 2) (Fin 2) ℝ,
        B.IsSymm ∧ B * !![1, 1; 0, 0] = !![1, 1; 0, 1] := by
  constructor
  · unfold Matrix.IsSymm
    ext i j
    fin_cases i <;> fin_cases j <;> simp [Matrix.mul_apply, Fin.sum_univ_two]
  · rintro ⟨B, _, h⟩
    -- equal steps would need equal responses
    have h0 := congrFun (congrFun h 1) 0
    have h1 := congrFun (congrFun h 1) 1
    simp [Matrix.mul_apply, Fin.sum_univ_two] at h0 h1
    linarith

end

end MultisecantSymmetry
```

```lean
#print axioms MultisecantSymmetry.secantUpdate_least_change
#print axioms MultisecantSymmetry.single_secant
#print axioms MultisecantSymmetry.dependent_steps_counterexample
```

```
'MultisecantSymmetry.secantUpdate_least_change' depends on axioms: [propext, Classical.choice, Quot.sound]
'MultisecantSymmetry.single_secant' depends on axioms: [propext, Classical.choice, Quot.sound]
'MultisecantSymmetry.dependent_steps_counterexample' depends on axioms: [propext, Classical.choice, Quot.sound]
```

## Dependent steps under a consistency condition

The statement could have been modelled without invertibility of $S^{\mathsf T}S$, by requiring that $Sc=0$ implies $Yc=0$ for every coefficient vector $c$. Repeated or redundant steps would then be allowed as long as their changes agree, and the example above would be excluded by its inconsistent data. The criterion would become symmetry of $S^{\mathsf T}Y$ together with this consistency condition, and the Moore–Penrose pseudoinverse of $S$ would take the place of $P$. That broader version would need a formal proof of its own.
